# A pairwise second-order condition at local minima of the spread, for finite Hermitian position matrices

An optimiser for localised orbitals that stops when the gradient vanishes may have stopped at a saddle point, or even at a maximum of the spread. For finitely many orbitals with Hermitian position matrices, the theorems below give an inequality that every pair of orbitals satisfies at a true local minimum.

```lean
import Mathlib

open Matrix Topology

namespace WannierSecondOrder

noncomputable section

variable {ι κ : Type*} [Fintype ι] [DecidableEq ι] [Fintype κ]

/-- The centre of the `n`-th orbital after the gauge change `U`: the real part of the diagonal
entry `(U† X U)_nn` of the position matrix `X`. -/
def center (X U : Matrix ι ι ℂ) (n : ι) : ℝ := ((Uᴴ * X * U) n n).re

/-- The sum of the squared orbital centres over all directions `a` and all orbitals `n`. -/
def localization (X : κ → Matrix ι ι ℂ) (U : Matrix ι ι ℂ) : ℝ :=
  ∑ a, ∑ n, center (X a) U n ^ 2

/-- The spread within the orbital space in the gauge `U`: the sum of `⟨X²⟩ - ⟨X⟩²` over directions
and orbitals, where `X²` is the square of the finite position matrix `X a`. -/
def spread (X : κ → Matrix ι ι ℂ) (U : Matrix ι ι ℂ) : ℝ :=
  ∑ a, ∑ n, (center (X a * X a) U n - center (X a) U n ^ 2)

/-- The mixing of two orbitals `n` and `m` with real amplitudes `x`, `y` and phase `c`:
`n ↦ x n + y c m` and `m ↦ x m - y c* n`, all other orbitals being kept. -/
def pairRotation (n m : ι) (c : ℂ) (x y : ℝ) : Matrix ι ι ℂ :=
  Matrix.of fun k j =>
    if j = n then (x : ℂ) * (1 : Matrix ι ι ℂ) k n + (y * c) * (1 : Matrix ι ι ℂ) k m
    else if j = m then
      (x : ℂ) * (1 : Matrix ι ι ℂ) k m + (-(y * star c)) * (1 : Matrix ι ι ℂ) k n
    else 1 * (1 : Matrix ι ι ℂ) k j + 0 * (1 : Matrix ι ι ℂ) k j

/-- The matrix element of `X` between two new orbitals, each a combination of two old ones,
is the corresponding combination of four old matrix elements. -/
theorem matrixElement_of_columns (X : Matrix ι ι ℂ) {U : Matrix ι ι ℂ} {i j p q r s : ι}
    {α β γ δ : ℂ}
    (hi : ∀ k, U k i = α * (1 : Matrix ι ι ℂ) k p + β * (1 : Matrix ι ι ℂ) k q)
    (hj : ∀ k, U k j = γ * (1 : Matrix ι ι ℂ) k r + δ * (1 : Matrix ι ι ℂ) k s) :
    (Uᴴ * X * U) i j = star α * γ * X p r + star α * δ * X p s
      + star β * γ * X q r + star β * δ * X q s := by
  have hs : ∀ k l, star ((1 : Matrix ι ι ℂ) k l) = (1 : Matrix ι ι ℂ) k l := by
    intro k l
    by_cases h : k = l <;> simp [Matrix.one_apply, h]
  simp only [Matrix.mul_apply, Matrix.conjTranspose_apply, hi, hj, star_add, star_mul', hs]
  simp only [Matrix.one_apply, add_mul, mul_add, mul_ite, ite_mul, mul_one, mul_zero, zero_mul,
    Finset.sum_add_distrib, Finset.sum_ite_eq', Finset.mem_univ, if_true]
  ring

/-- The mixing of two different orbitals is unitary when `|c| = 1` and `x² + y² = 1`. -/
theorem pairRotation_mem_unitaryGroup {n m : ι} (hnm : n ≠ m) {c : ℂ} (hc : ‖c‖ = 1)
    {x y : ℝ} (hxy : x ^ 2 + y ^ 2 = 1) :
    pairRotation n m c x y ∈ Matrix.unitaryGroup ι ℂ := by
  have hcc : star c * c = 1 := by
    rw [Complex.star_def, mul_comm, Complex.mul_conj, Complex.normSq_eq_norm_sq, hc]
    norm_num
  have hxy' : (x : ℂ) ^ 2 + (y : ℂ) ^ 2 = 1 := by exact_mod_cast hxy
  have hx : star (x : ℂ) = x := Complex.conj_ofReal x
  have hy : star (y : ℂ) = y := Complex.conj_ofReal y
  have Cn := fun k => show pairRotation n m c x y k n = _ from if_pos rfl
  have Cm := fun k => show pairRotation n m c x y k m = _ from
    (if_neg hnm.symm).trans (if_pos rfl)
  have Co := fun j (h1 : j ≠ n) (h2 : j ≠ m) k => show pairRotation n m c x y k j = _ from
    (if_neg h1).trans (if_neg h2)
  have key : (pairRotation n m c x y)ᴴ * 1 * pairRotation n m c x y = 1 := by
    ext i j
    -- each index is `n`, `m` or a spectator
    by_cases hi : i = n
    · by_cases hj : j = n
      · rw [hi, hj, matrixElement_of_columns 1 Cn Cn]
        simp only [Matrix.one_apply_eq, Matrix.one_apply_ne hnm, Matrix.one_apply_ne hnm.symm,
          star_mul', hx, hy]
        linear_combination hxy' + (y : ℂ) ^ 2 * hcc
      · by_cases hj' : j = m
        · rw [hi, hj', matrixElement_of_columns 1 Cn Cm]
          simp only [Matrix.one_apply_eq, Matrix.one_apply_ne hnm,
            Matrix.one_apply_ne hnm.symm, star_mul', hx, hy]
          ring
        · rw [hi, matrixElement_of_columns 1 Cn (Co j hj hj')]
          simp [Matrix.one_apply_ne (Ne.symm hj), Matrix.one_apply_ne (Ne.symm hj')]
    · by_cases hi' : i = m
      · by_cases hj : j = n
        · rw [hi', hj, matrixElement_of_columns 1 Cm Cn]
          simp only [Matrix.one_apply_eq, Matrix.one_apply_ne hnm,
            Matrix.one_apply_ne hnm.symm, star_neg, star_mul', star_star, hx, hy]
          ring
        · by_cases hj' : j = m
          · rw [hi', hj', matrixElement_of_columns 1 Cm Cm]
            simp only [Matrix.one_apply_eq, Matrix.one_apply_ne hnm,
              Matrix.one_apply_ne hnm.symm, star_neg, star_mul', star_star, hx, hy]
            linear_combination hxy' + (y : ℂ) ^ 2 * hcc
          · rw [hi', matrixElement_of_columns 1 Cm (Co j hj hj')]
            simp [Matrix.one_apply_ne (Ne.symm hj), Matrix.one_apply_ne (Ne.symm hj')]
      · by_cases hj : j = n
        · rw [hj, matrixElement_of_columns 1 (Co i hi hi') Cn]
          simp [Matrix.one_apply_ne hi, Matrix.one_apply_ne hi']
        · by_cases hj' : j = m
          · rw [hj', matrixElement_of_columns 1 (Co i hi hi') Cm]
            simp [Matrix.one_apply_ne hi, Matrix.one_apply_ne hi']
          · rw [matrixElement_of_columns 1 (Co i hi hi') (Co j hj hj')]
            simp
  rw [Matrix.mem_unitaryGroup_iff', Matrix.star_eq_conjTranspose]
  rwa [Matrix.mul_one] at key

/-- The exact change of the sum of squared centres when two different orbitals of Hermitian
position matrices are mixed with `|c| = 1` and `x² + y² = 1`. -/
theorem localization_pairRotation {X : κ → Matrix ι ι ℂ} (hX : ∀ a, (X a).IsHermitian)
    {n m : ι} (hnm : n ≠ m) {c : ℂ} (hc : ‖c‖ = 1) {x y : ℝ} (hxy : x ^ 2 + y ^ 2 = 1) :
    localization X (pairRotation n m c x y) = localization X 1
      - 2 * x ^ 2 * y ^ 2 * (∑ a, ((X a n n).re - (X a m m).re) ^ 2
          - 4 * ∑ a, (c * X a n m).re ^ 2)
      + 4 * x * y * (x ^ 2 - y ^ 2)
          * ∑ a, ((X a n n).re - (X a m m).re) * (c * X a n m).re := by
  have hc' : c.re * c.re + c.im * c.im = 1 := by
    rw [← Complex.normSq_apply, Complex.normSq_eq_norm_sq, hc]
    norm_num
  have Cn := fun k => show pairRotation n m c x y k n = _ from if_pos rfl
  have Cm := fun k => show pairRotation n m c x y k m = _ from
    (if_neg hnm.symm).trans (if_pos rfl)
  have h1 : ∀ a j, center (X a) 1 j = (X a j j).re := by
    intro a j
    simp [center]
  -- the two rotated centres
  have hn : ∀ a, center (X a) (pairRotation n m c x y) n = x ^ 2 * (X a n n).re
      + y ^ 2 * (X a m m).re + 2 * x * y * (c * X a n m).re := by
    intro a
    rw [center, matrixElement_of_columns (X a) Cn Cn, ← (hX a).apply m n]
    simp only [Complex.add_re, Complex.mul_re, Complex.mul_im, Complex.star_def,
      Complex.conj_re, Complex.conj_im, Complex.ofReal_re, Complex.ofReal_im]
    linear_combination (y ^ 2 * (X a m m).re) * hc'
  have hm : ∀ a, center (X a) (pairRotation n m c x y) m = x ^ 2 * (X a m m).re
      + y ^ 2 * (X a n n).re - 2 * x * y * (c * X a n m).re := by
    intro a
    rw [center, matrixElement_of_columns (X a) Cm Cm, ← (hX a).apply m n]
    simp only [Complex.add_re, Complex.mul_re, Complex.mul_im, Complex.star_def, Complex.neg_re,
      Complex.neg_im, Complex.conj_re, Complex.conj_im, Complex.ofReal_re, Complex.ofReal_im]
    linear_combination (y ^ 2 * (X a n n).re) * hc'
  have ho : ∀ a j, j ≠ n ∧ j ≠ m →
      center (X a) (pairRotation n m c x y) j ^ 2 - center (X a) 1 j ^ 2 = 0 := by
    intro a j hj
    have Cj := fun k => show pairRotation n m c x y k j = _ from
      (if_neg hj.1).trans (if_neg hj.2)
    rw [h1, center, matrixElement_of_columns (X a) Cj Cj]
    simp
  have total : localization X (pairRotation n m c x y) - localization X 1
      = ∑ a, ((-(2 * x ^ 2 * y ^ 2)) * (((X a n n).re - (X a m m).re) ^ 2
            - 4 * (c * X a n m).re ^ 2)
          + (4 * x * y * (x ^ 2 - y ^ 2))
            * (((X a n n).re - (X a m m).re) * (c * X a n m).re)) := by
    unfold localization
    rw [← Finset.sum_sub_distrib]
    refine Finset.sum_congr rfl fun a _ => ?_
    rw [← Finset.sum_sub_distrib, Fintype.sum_eq_add n m hnm (ho a), hn, hm, h1, h1]
    linear_combination ((X a n n).re ^ 2 + (X a m m).re ^ 2) * (x ^ 2 + y ^ 2 + 1) * hxy
  rw [Finset.sum_add_distrib, ← Finset.mul_sum, ← Finset.mul_sum, Finset.sum_sub_distrib,
    ← Finset.mul_sum] at total
  linear_combination total

/-- Second-order condition: if `U = 1` is a local maximum, among unitaries, of the sum of squared
centres of Hermitian position matrices, then for two different orbitals and any phase `c` the
squared distance of the centres is at least `4 ∑ (Re (c X_nm))²`. -/
theorem second_order_condition {X : κ → Matrix ι ι ℂ} (hX : ∀ a, (X a).IsHermitian)
    (hmax : IsLocalMaxOn (localization X) (Matrix.unitaryGroup ι ℂ : Set (Matrix ι ι ℂ)) 1)
    {n m : ι} (hnm : n ≠ m) {c : ℂ} (hc : ‖c‖ = 1) :
    4 * ∑ a, (c * X a n m).re ^ 2 ≤ ∑ a, ((X a n n).re - (X a m m).re) ^ 2 := by
  have hcs : ∀ θ : ℝ, Real.cos θ ^ 2 + Real.sin θ ^ 2 = 1 := Real.cos_sq_add_sin_sq
  -- a curve of unitaries through the identity
  have hcont : Continuous fun θ : ℝ => pairRotation n m c (Real.cos θ) (Real.sin θ) := by
    refine continuous_matrix fun k j => ?_
    simp only [pairRotation, Matrix.of_apply]
    split_ifs <;> fun_prop
  have h0 : pairRotation n m c (Real.cos 0) (Real.sin 0) = 1 := by
    ext k j
    simp only [pairRotation, Matrix.of_apply, Real.cos_zero, Real.sin_zero]
    split_ifs with h1 h2
    · rw [h1]
      simp
    · rw [h2]
      simp
    · simp
  have ht : Filter.Tendsto (fun θ : ℝ => pairRotation n m c (Real.cos θ) (Real.sin θ)) (𝓝 0)
      (𝓝[(Matrix.unitaryGroup ι ℂ : Set (Matrix ι ι ℂ))] 1) := by
    refine tendsto_nhdsWithin_iff.2 ⟨?_, Filter.Eventually.of_forall fun θ =>
      pairRotation_mem_unitaryGroup hnm hc (hcs θ)⟩
    have h := hcont.tendsto 0
    rwa [h0] at h
  obtain ⟨ε, hε, h⟩ := Metric.eventually_nhds_iff.1 (ht.eventually hmax)
  obtain ⟨θ, hθ, hθ1, hθε⟩ : ∃ θ : ℝ, 0 < θ ∧ θ ≤ 1 ∧ θ < ε :=
    ⟨min (ε / 2) 1, by positivity, min_le_right _ _,
      lt_of_le_of_lt (min_le_left _ _) (by linarith)⟩
  have hp := h (y := θ) (by rw [Real.dist_eq, sub_zero, abs_of_pos hθ]; exact hθε)
  have hq := h (y := -θ) (by rw [Real.dist_eq, sub_zero, abs_neg, abs_of_pos hθ]; exact hθε)
  rw [localization_pairRotation hX hnm hc (hcs _)] at hp hq
  rw [Real.cos_neg, Real.sin_neg] at hq
  have hsin : 0 < Real.sin θ := Real.sin_pos_of_pos_of_le_one hθ hθ1
  have hcos : 0 < Real.cos θ := Real.cos_pos_of_le_one (by rw [abs_of_pos hθ]; exact hθ1)
  have hpos : 0 < Real.cos θ ^ 2 * Real.sin θ ^ 2 := by positivity
  -- the odd term cancels between the two senses of rotation
  refine le_of_mul_le_mul_left ?_ hpos
  linarith

/-- If `U = 1` is a local maximum, among unitaries, of the sum of squared centres of Hermitian
position matrices, then the squared distance between the centres of two different orbitals is at
least `2 ∑ |X_nm|²`. -/
theorem center_distance_bound {X : κ → Matrix ι ι ℂ} (hX : ∀ a, (X a).IsHermitian)
    (hmax : IsLocalMaxOn (localization X) (Matrix.unitaryGroup ι ℂ : Set (Matrix ι ι ℂ)) 1)
    {n m : ι} (hnm : n ≠ m) :
    2 * ∑ a, ‖X a n m‖ ^ 2 ≤ ∑ a, ((X a n n).re - (X a m m).re) ^ 2 := by
  have h1 := second_order_condition hX hmax hnm (c := 1) (by simp)
  have h2 := second_order_condition hX hmax hnm (c := Complex.I) (by simp)
  have hs : ∑ a, ‖X a n m‖ ^ 2
      = ∑ a, (1 * X a n m).re ^ 2 + ∑ a, (Complex.I * X a n m).re ^ 2 := by
    rw [← Finset.sum_add_distrib]
    refine Finset.sum_congr rfl fun a _ => ?_
    rw [Complex.sq_norm, Complex.normSq_apply, one_mul, Complex.mul_re, Complex.I_re,
      Complex.I_im]
    ring
  rw [hs]
  linarith

/-- For unitary `U` the spread is the real part of the trace of `∑ X_a²` minus the sum of squared
centres. -/
theorem spread_eq (X : κ → Matrix ι ι ℂ) {U : Matrix ι ι ℂ}
    (hU : U ∈ Matrix.unitaryGroup ι ℂ) :
    spread X U = ∑ a, (Matrix.trace (X a * X a)).re - localization X U := by
  have hU' : U * Uᴴ = 1 := Matrix.mem_unitaryGroup_iff.1 hU
  have ht : ∀ Y : Matrix ι ι ℂ, ∑ n, center Y U n = (Matrix.trace Y).re := by
    intro Y
    have h : Matrix.trace (Uᴴ * Y * U) = Matrix.trace Y := by
      rw [Matrix.trace_mul_cycle, hU', Matrix.one_mul]
    rw [← h, Matrix.trace, Complex.re_sum]
    rfl
  simp only [spread, localization, Finset.sum_sub_distrib, ht]

/-- If `U = 1` is a local minimum of the spread among unitaries, for Hermitian position matrices,
then the second-order condition holds for two different orbitals and any phase `c`. -/
theorem second_order_condition_of_spread {X : κ → Matrix ι ι ℂ} (hX : ∀ a, (X a).IsHermitian)
    (hmin : IsLocalMinOn (spread X) (Matrix.unitaryGroup ι ℂ : Set (Matrix ι ι ℂ)) 1)
    {n m : ι} (hnm : n ≠ m) {c : ℂ} (hc : ‖c‖ = 1) :
    4 * ∑ a, (c * X a n m).re ^ 2 ≤ ∑ a, ((X a n n).re - (X a m m).re) ^ 2 := by
  refine second_order_condition hX ?_ hnm hc
  filter_upwards [hmin, self_mem_nhdsWithin] with U h hU
  rw [spread_eq X hU, spread_eq X (one_mem _)] at h
  linarith

/-- Two position matrices for two orbitals: the Pauli matrices `σ_z` and `σ_x`. -/
def pauliPair : Fin 2 → Matrix (Fin 2) (Fin 2) ℂ := ![!![1, 0; 0, -1], !![0, 1; 1, 0]]

/-- The constant 4 is sharp: for the Hermitian pair `σ_z`, `σ_x` the gauge `U = 1` is a global
maximum among unitaries, and the second-order condition with `c = 1` is an equality. -/
theorem second_order_condition_sharp :
    (∀ a, (pauliPair a).IsHermitian) ∧
    IsMaxOn (localization pauliPair)
      (Matrix.unitaryGroup (Fin 2) ℂ : Set (Matrix (Fin 2) (Fin 2) ℂ)) 1 ∧
    4 * ∑ a, (1 * pauliPair a 0 1).re ^ 2
      = ∑ a, ((pauliPair a 0 0).re - (pauliPair a 1 1).re) ^ 2 := by
  refine ⟨?_, ?_, ?_⟩
  · intro a
    ext i j
    fin_cases a <;> fin_cases i <;> fin_cases j <;> simp [pauliPair]
  · intro U hU
    have hU' : Uᴴ * U = 1 := Matrix.mem_unitaryGroup_iff'.1 hU
    -- each normalised column contributes at most one
    have key : ∀ j, center (pauliPair 0) U j ^ 2 + center (pauliPair 1) U j ^ 2 ≤ 1 := by
      intro j
      have h := congrArg Complex.re (congrFun (congrFun hU' j) j)
      simp only [Matrix.mul_apply, Fin.sum_univ_two, Matrix.conjTranspose_apply,
        Matrix.one_apply_eq, Complex.add_re, Complex.mul_re, Complex.star_def, Complex.conj_re,
        Complex.conj_im, Complex.one_re] at h
      have hN : ((U 0 j).re ^ 2 + (U 0 j).im ^ 2 + (U 1 j).re ^ 2 + (U 1 j).im ^ 2) ^ 2 = 1 := by
        have h' : (U 0 j).re ^ 2 + (U 0 j).im ^ 2 + (U 1 j).re ^ 2 + (U 1 j).im ^ 2 = 1 := by
          linear_combination h
        rw [h']
        norm_num
      have hz : center (pauliPair 0) U j
          = (U 0 j).re ^ 2 + (U 0 j).im ^ 2 - (U 1 j).re ^ 2 - (U 1 j).im ^ 2 := by
        simp [center, pauliPair, Matrix.mul_apply, Fin.sum_univ_two]
        ring
      have hx : center (pauliPair 1) U j
          = 2 * ((U 0 j).re * (U 1 j).re + (U 0 j).im * (U 1 j).im) := by
        simp [center, pauliPair, Matrix.mul_apply, Fin.sum_univ_two]
        ring
      rw [hz, hx]
      nlinarith [sq_nonneg ((U 0 j).re * (U 1 j).im - (U 0 j).im * (U 1 j).re)]
    have h1 : localization pauliPair 1 = 2 := by
      simp [localization, center, pauliPair, Fin.sum_univ_two]
      norm_num
    change localization pauliPair U ≤ localization pauliPair 1
    rw [h1]
    simp only [localization, Fin.sum_univ_two]
    linarith [key 0, key 1]
  · simp [pauliPair, Fin.sum_univ_two]
    norm_num

end

end WannierSecondOrder
```

```lean
#print axioms WannierSecondOrder.center_distance_bound
#print axioms WannierSecondOrder.second_order_condition_of_spread
#print axioms WannierSecondOrder.second_order_condition_sharp
```

```
'WannierSecondOrder.center_distance_bound' depends on axioms: [propext, Classical.choice, Quot.sound]
'WannierSecondOrder.second_order_condition_of_spread' depends on axioms: [propext, Classical.choice, Quot.sound]
'WannierSecondOrder.second_order_condition_sharp' depends on axioms: [propext, Classical.choice, Quot.sound]
```

## The inequality and its physical reading

Let $X_{a,nm}=\langle n|x_a|m\rangle$ be the position matrix of orthonormal orbitals for direction $a$, written `X a n m`. The types `ι` and `κ` label orbitals and directions. A unitary $U$ changes the gauge, and its columns are the new orbitals. Their centres are the diagonal entries of $U^\dagger X_aU$, and `localization` is the sum of their squares,
$$F(U)=\sum_a\sum_n\big((U^\dagger X_aU)_{nn}\big)^2 .$$

`second_order_condition` says that if $U=1$ is a local maximum of $F$ among unitaries (`IsLocalMaxOn`), then for $n\neq m$ and $|c|=1$
$$\sum_a (X_{a,nn}-X_{a,mm})^2\;\ge\;4\sum_a\big(\mathrm{Re}(c\,X_{a,nm})\big)^2 .$$
Two orbitals strongly coupled by position must therefore have well-separated centres. The number $c$ is the relative phase with which they are mixed. For a gauge other than $1$, one first transforms the matrices to that gauge.

`second_order_condition_of_spread` draws the same conclusion from a local minimum of `spread`. This name needs care: `spread` squares the matrix $X_a$ within the chosen orbital space, so for a finite set of orbitals it is the gauge-dependent part of the Marzari–Vanderbilt spread. The full spread also contains transitions out of that space. They add a gauge-independent constant, and this identification is made here in prose, not in Lean.

In electronic structure, the inequality can expose a false minimum in Foster–Boys localisation of a finite set of molecular orbitals. The Lean theorems assume a minimum among all complex unitaries. If only real orbitals and real rotations are allowed, the case $c=1$ still follows by the same argument, because the rotations it uses are then real. It is a necessary condition only, and the $k$-dependent gauge of a crystal is not modelled.

## Rotating one pair of orbitals

Take real $x,y$ with $x^2+y^2=1$ and mix
$$|n\rangle\mapsto x|n\rangle+yc|m\rangle,\qquad |m\rangle\mapsto x|m\rangle-yc^*|n\rangle .$$
Write $D_a=X_{a,nn}-X_{a,mm}$ and $R_a=\mathrm{Re}(c\,X_{a,nm})$. Hermiticity gives the new centres
$$x^2X_{a,nn}+y^2X_{a,mm}+2xyR_a,\qquad x^2X_{a,mm}+y^2X_{a,nn}-2xyR_a .$$
Their sum is unchanged, and their difference is $(x^2-y^2)D_a+4xyR_a$. Since $p^2+q^2=\tfrac12[(p+q)^2+(p-q)^2]$ and $(x^2-y^2)^2=1-4x^2y^2$, the change of $F$ is
$$\Delta F=-2x^2y^2\sum_a(D_a^2-4R_a^2)+4xy(x^2-y^2)\sum_aD_aR_a .$$

Now set $x=\cos\theta$, $y=\sin\theta$. For small $\theta>0$, both $\Delta F(\theta)$ and $\Delta F(-\theta)$ are at most zero. The last term is odd in $\theta$, so adding the two leaves
$$-4\cos^2\theta\,\sin^2\theta\sum_a(D_a^2-4R_a^2)\le0,$$
and division by the prefactor, which is negative for small $\theta>0$, reverses the sign and gives the inequality.

In Lean, `matrixElement_of_columns` expands matrix elements between two-component columns. It yields the unitarity of `pairRotation` and the new centres; `localization_pairRotation` then obtains $\Delta F$ by expanding the squares directly. The main proof shows that the rotation is continuous in $\theta$ and equals $1$ at $\theta=0$, picks a small positive angle, and lets `linarith` add the two inequalities. No derivative is taken.

## Removing the phase, and passing to the spread

Adding the cases $c=1$ and $c=i$ gives `center_distance_bound`:
$$\sum_aD_a^2\ge2\sum_a|X_{a,nm}|^2 .$$

For unitary $U$, the trace of $U^\dagger X_a^2U$ does not depend on $U$. Hence `spread_eq`: the spread is $\sum_a\mathrm{tr}\,X_a^2-F(U)$, and its local minima are local maxima of $F$.

## Three two-orbital examples

**Equality.** For $\sigma_z,\sigma_x$, the two centres of a normalised orbital are components of its Bloch vector, so their squares sum to at most $1$. Two orbitals give $F\le2$, attained at $U=1$. Both sides of the condition with $c=1$ equal $4$, so the constant 4 is sharp (`second_order_condition_sharp`).

**A failed condition in numbers.** For $X_1=\sigma_z$, $X_2=2\sigma_x$ and $c=1$, the condition would read $4\ge16$, so $U=1$ is not a local minimum of the spread. Mixing with $x=y=1/\sqrt2$ raises $F$ from $2$ to $8$ and lowers the spread from $8$ to $2$.

**Stationarity is not enough.** For the single matrix $X=\sigma_x$, both centres vanish at $U=1$. There $F=0$ is its global minimum, so the gradient vanishes, yet the condition with $c=1$ would read $0\ge4$.
